import Mathlib

/-!
# Contact pressure under a bending wafer at a membrane zone boundary

A polishing membrane presses on the back of a wafer with pressure p1 for x < 0 and p2 for x > 0, where x is the position measured from the zone boundary. The wafer is an unbounded plate with bending stiffness D per unit width, bent along x alone, without in-plane tension. It stays in contact with a Winkler pad, whose contact pressure is k times its compression. Both are flat when unloaded. With the inverse length b = (k/(4D))^(1/4), the contact pressure is

p(x) = p2 − ((p2 − p1)/2)·exp(−bx)·cos(bx) for x ≥ 0,
p(x) = p1 + ((p2 − p1)/2)·exp(bx)·cos(bx) for x < 0.

The theorems take these expressions as given. For the dimensionless distance s = bx > 0, the pressure difference between symmetric points is p(x) − p(−x) = (p2 − p1)·F(s), where F(s) = 1 − exp(−s)·cos s.
-/

open Real

namespace ContactPressureUnderABendingWafer

/-- The expressions for the contact pressure on the two sides of the zone boundary take the same value at x = 0. -/
theorem pressure_branches_agree_at_boundary (b p1 p2 : ℝ) (hb : 0 < b) (hp1 : 0 < p1) (hp2 : 0 < p2) :
    p2 - (p2 - p1) / 2 * exp ((-b) * 0) * cos (b * 0) = p1 + (p2 - p1) / 2 * exp (b * 0) * cos (b * 0) := by
  simp
  ring

/-- The expressions for the contact pressure on the two sides of the zone boundary have the same derivative with respect to x at x = 0. -/
theorem pressure_slopes_agree_at_boundary (b p1 p2 : ℝ) (hb : 0 < b) (hp1 : 0 < p1) (hp2 : 0 < p2) :
    deriv (fun x ↦ p2 - (p2 - p1) / 2 * exp ((-b) * x) * cos (b * x)) 0 = deriv (fun x ↦ p1 + (p2 - p1) / 2 * exp (b * x) * cos (b * x)) 0 := by
  have hder1 : HasDerivAt (fun x ↦ p2 - (p2 - p1) / 2 * exp ((-b) * x) * cos (b * x)) _ 0 :=
    ((((hasDerivAt_id' _).const_mul (-b)).exp.const_mul ((p2 - p1) / 2)).fun_mul ((hasDerivAt_id' _).const_mul b).cos).const_sub p2
  have hder2 : HasDerivAt (fun x ↦ p1 + (p2 - p1) / 2 * exp (b * x) * cos (b * x)) _ 0 :=
    ((((hasDerivAt_id' _).const_mul b).exp.const_mul ((p2 - p1) / 2)).fun_mul ((hasDerivAt_id' _).const_mul b).cos).const_add p1
  rw [hder1.deriv, hder2.deriv]
  norm_num

/-- For s > 0, the normalized pressure difference F(s) = 1 − exp(−s)·cos s satisfies s·dF/ds = s·exp(−s)·(cos s + sin s). -/
theorem s_mul_deriv_normalized_pressure_difference (s : ℝ) (hs : 0 < s) :
    s * deriv (fun s ↦ 1 - exp (-s) * cos s) s = s * exp (-s) * (cos s + sin s) := by
  have hder : HasDerivAt (fun s ↦ 1 - exp (-s) * cos s) _ s :=
    ((hasDerivAt_id' _).fun_neg.exp.fun_mul (hasDerivAt_id' _).cos).const_sub 1
  rw [hder.deriv]
  ring

end ContactPressureUnderABendingWafer
